import Mathlib

/-!
# Current and potential under a metal top contact on a semiconducting sheet

A metal top contact of length Lc covers a semiconducting sheet, such as Bi on monolayer MoS₂. Assume linear response, an equipotential metal, a uniform sheet obeying a local Ohm's law, and current transfer through the covered area alone. The coordinate x runs from the channel-side edge (x = 0) to the far edge (x = Lc). Rsh is the sheet resistance under the metal and lam = √(ρc/Rsh) is the transfer length, so the specific contact resistivity ρc equals Rsh·lam². Lc, lam and Rsh are positive.

Let J be the sheet current per unit width along +x and V the sheet potential relative to the metal, both divided by the current per unit width entering at x = 0. Ohm's law and charge conservation require dV/dx = −Rsh·J and dJ/dx = −V/ρc. The theorems concern the profiles

J(x) = sinh((Lc − x)/lam)/sinh(Lc/lam),
V(x) = Rsh·lam·cosh((Lc − x)/lam)/sinh(Lc/lam).
-/

open Real

namespace CurrentAndPotentialUnderAMetal

/-- For x > 0, the potential and current profiles satisfy Ohm's law in the sheet, dV/dx = −Rsh·J. -/
theorem contact_profiles_satisfy_ohms_law (x Lc lam Rsh : ℝ) (hx : 0 < x) (hLc : 0 < Lc) (hlam : 0 < lam) (hRsh : 0 < Rsh) :
    deriv (fun x ↦ Rsh * lam * cosh ((Lc - x) / lam) / sinh (Lc / lam)) x = (-Rsh) * sinh ((Lc - x) / lam) / sinh (Lc / lam) := by
  have hder : HasDerivAt (fun x ↦ Rsh * lam * cosh ((Lc - x) / lam) / sinh (Lc / lam)) _ x :=
    ((((hasDerivAt_id' _).const_sub Lc).div_const lam).cosh.const_mul (Rsh * lam)).div_const (sinh (Lc / lam))
  rw [hder.deriv]
  field_simp

/-- For x > 0, the current and potential profiles satisfy the charge conservation equation dJ/dx = −V/ρc, with ρc = Rsh·lam². -/
theorem contact_profiles_satisfy_charge_conservation (x Lc lam Rsh : ℝ) (hx : 0 < x) (hLc : 0 < Lc) (hlam : 0 < lam) (hRsh : 0 < Rsh) :
    deriv (fun x ↦ sinh ((Lc - x) / lam) / sinh (Lc / lam)) x = (-(Rsh * lam * cosh ((Lc - x) / lam) / sinh (Lc / lam))) / (Rsh * lam ^ 2) := by
  have hder : HasDerivAt (fun x ↦ sinh ((Lc - x) / lam) / sinh (Lc / lam)) _ x :=
    (((hasDerivAt_id' _).const_sub Lc).div_const lam).sinh.div_const (sinh (Lc / lam))
  rw [hder.deriv]
  field_simp

/-- The normalized current profile meets the boundary condition J(0) = 1 at the channel-side edge of the contact. -/
theorem normalized_current_eq_one_at_channel_edge (Lc lam : ℝ) (hLc : 0 < Lc) (hlam : 0 < lam) :
    sinh ((Lc - 0) / lam) / sinh (Lc / lam) = 1 := by
  field_simp
  ring

end CurrentAndPotentialUnderAMetal
